import Mathlib

/-!
# SiF₄ removal and gas velocity in a countercurrent spray tower

In a countercurrent spray tower of height sZ, gas in steady plug flow rises at superficial velocity su and loses trace SiF₄ to drops of diameter sd, slip speed sv and superficial liquid velocity sL, with constant gas-film coefficient sk. In a dilute spray the drops descend at sw = sv − su, and with instantaneous hydrolysis the number of transfer units, ln(inlet/outlet concentration), is N = 6·sk·sL·sZ/(sd·su·sw). Further, z is height, tau a drop's release time, x = su/sv, lam = sL/sv, rt = √lam, and ph the holdup (liquid volume fraction). At finite holdup, x = (1 − ph)(1 − lam/ph) and N is proportional to ph/x.

In the concentration profile, sc is the inlet concentration and sr the drop surface per tower volume. In the finite-rate hydrolysis theorems, sc is the local gas concentration and sr the first-order surface rate constant.
-/

open Real

namespace SifRemovalAndGasVelocityIn

/-- The concentration profile c(z) = sc·exp(−sk·sr·z/su) satisfies the SiF₄ balance su·dc/dz = −sk·sr·c, where sr is the drop surface per tower volume. -/
theorem exponential_profile_satisfies_slice_balance (sk sc z su sr : ℝ) (hsk : 0 < sk) (hsc : 0 < sc) (hz : 0 < z) (hsu : 0 < su)
    (hsr : 0 < sr) :
    su * deriv (fun z ↦ sc * exp ((-sk) * sr * z / su)) z = (-sk) * sr * sc * exp ((-sk) * sr * z / su) := by
  have hder : HasDerivAt (fun z ↦ sc * exp ((-sk) * sr * z / su)) _ z :=
    (((hasDerivAt_id' _).const_mul ((-sk) * sr)).div_const su).exp.const_mul sc
  rw [hder.deriv]
  field_simp

/-- The factor 1/(x(1 − x)), through which N depends on the gas velocity in a dilute spray at fixed liquid flow, has the logarithmic derivative (2x − 1)/(x(1 − x)) with respect to x. -/
theorem log_derivative_of_transfer_units (x : ℝ) (hx : 0 < x) (hne : x * (1 - x) ≠ 0) :
    deriv (fun x ↦ 1 / (x * (1 - x))) x * x * (1 - x) = (2 * x - 1) / (x * (1 - x)) := by
  have hder : HasDerivAt (fun x ↦ 1 / (x * (1 - x))) _ x :=
    (hasDerivAt_const _ 1).fun_div ((hasDerivAt_id' _).fun_mul ((hasDerivAt_id' _).const_sub 1)) hne
  rw [hder.deriv]
  field_simp
  ring

/-- When the gas rises at half the slip speed, the dilute-spray expression for N equals 24·sk·sL·sZ/(sd·sv²). -/
theorem transfer_units_at_half_slip_speed (sk sL sZ sd sv : ℝ) (hsk : 0 < sk) (hsL : 0 < sL) (hsZ : 0 < sZ) (hsd : 0 < sd)
    (hsv : 0 < sv) (hne : sd * (sv / 2) * (sv - sv / 2) ≠ 0) :
    6 * sk * sL * sZ / (sd * (sv / 2) * (sv - sv / 2)) = 24 * sk * sL * sZ / (sd * sv ^ 2) := by
  ring

/-- At time (sZ + sw·tau)/(su + sw), a sheet of gas that left the bottom at time 0 is at the same height as a drop released from the top at time tau. -/
theorem gas_sheet_and_drop_at_same_height (sZ su sw tau : ℝ) (hsZ : 0 < sZ) (hsu : 0 < su) (hsw : 0 < sw) :
    su * (sZ + sw * tau) / (su + sw) = sZ - sw * ((sZ + sw * tau) / (su + sw) - tau) := by
  field_simp
  ring

/-- The rise time of the gas, sZ/su, and the fall time of a drop, sZ/sw, add up to sZ/(su + sw) times the factor 4 + (su − sw)²/(su·sw). -/
theorem rise_plus_fall_time_in_terms_of_speed_difference (sZ su sw : ℝ) (hsZ : 0 < sZ) (hsu : 0 < su) (hsw : 0 < sw) :
    sZ / su + sZ / sw = sZ / (su + sw) * (4 + (su - sw) ^ 2 / (su * sw)) := by
  field_simp
  ring

/-- For finite-rate hydrolysis with rate constant sr and surface concentration sk·sc/(sk + sr), the flux through the gas film equals sc divided by the sum of the resistances 1/sk and 1/sr. -/
theorem film_flux_with_resistances_in_series (sk sc sr : ℝ) (hsk : 0 < sk) (hsc : 0 < sc) (hsr : 0 < sr) :
    sk * (sc - sk * sc / (sk + sr)) = sc / (1 / sk + 1 / sr) := by
  field_simp
  ring

/-- For finite-rate hydrolysis with rate constant sr and surface concentration sk·sc/(sk + sr), the reaction rate per unit area equals sc divided by the sum of the resistances 1/sk and 1/sr. -/
theorem hydrolysis_rate_with_resistances_in_series (sk sc sr : ℝ) (hsk : 0 < sk) (hsc : 0 < sc) (hsr : 0 < sr) :
    sr * sk * sc / (sk + sr) = sc / (1 / sk + 1 / sr) := by
  field_simp
  ring

/-- At finite holdup, the reduced gas velocity x = (1 − ph)(1 − lam/ph) has the derivative lam/ph² − 1 with respect to ph. -/
theorem derivative_of_gas_velocity_with_respect_to_holdup (lam ph : ℝ) (hlam : 0 < lam) (hph : 0 < ph) :
    deriv (fun ph ↦ (1 - ph) * (1 - lam / ph)) ph = lam / ph ^ 2 - 1 := by
  have hder : HasDerivAt (fun ph ↦ (1 - ph) * (1 - lam / ph)) _ ph :=
    ((hasDerivAt_id' _).const_sub 1).fun_mul (((hasDerivAt_const _ lam).fun_div (hasDerivAt_id' _) (by positivity)).const_sub 1)
  rw [hder.deriv]
  field_simp
  ring

/-- At the flooding holdup ph = rt, with lam = rt², the reduced gas velocity (1 − ph)(1 − lam/ph) equals (1 − rt)². -/
theorem gas_velocity_at_flooding_holdup (rt : ℝ) (hrt : 0 < rt) :
    (1 - rt) * (1 - rt ^ 2 / rt) = (1 - rt) ^ 2 := by
  field_simp

/-- With q = 1/ph, the ratio x/ph is the parabola (q − 1)(1 − lam·q). At q = (1 + lam)/(2·lam), midway between its zeros, it takes the value (1 − lam)²/(4·lam). -/
theorem velocity_to_holdup_ratio_at_parabola_midpoint (lam : ℝ) (hlam : 0 < lam) :
    ((1 + lam) / (2 * lam) - 1) * (1 - lam * ((1 + lam) / (2 * lam))) = (1 - lam) ^ 2 / (4 * lam) := by
  field_simp
  ring

/-- At the holdup ph = 2·lam/(1 + lam), the reduced gas velocity (1 − ph)(1 − lam/ph) equals (1 − lam)²/(2(1 + lam)). -/
theorem gas_velocity_at_parabola_midpoint (lam : ℝ) (hlam : 0 < lam) :
    (1 - 2 * lam / (1 + lam)) * (1 - lam / (2 * lam / (1 + lam))) = (1 - lam) ^ 2 / (2 * (1 + lam)) := by
  field_simp
  ring

end SifRemovalAndGasVelocityIn
